import Mathlib

/-!
# Interfacial charge and stored energy in a two-layer leaky capacitor

Two leaky dielectric layers are connected in series. Layer 1 is a resistance R1 in parallel with a capacitance C1, and layer 2 is R2 in parallel with C2; all four are positive and constant. The stack starts without charge. From time zero a constant voltage U > 0 is applied to the electrode next to layer 1, while the other electrode is grounded. Qt is the free charge at the interface between the layers at time t, and Qs is its steady-state value. T is the time constant with which this charge builds up. At time t the voltage drops are (C2·U − Qt)/(C1 + C2) across layer 1 and (C1·U + Qt)/(C1 + C2) across layer 2. CH = C1·C2/(C1 + C2) is the series capacitance of the two layers, which is the high-frequency capacitance of the stack.
-/

open Real

namespace InterfacialChargeAndStoredEnergyIn

/-- For the interfacial charge Qt = Qs·(1 − exp(−t/T)), the rate of change at time t equals the conduction current through layer 1 minus that through layer 2. -/
theorem interfacial_charge_satisfies_current_balance (R1 R2 C1 C2 t U Qs T Qt : ℝ) (hR1 : 0 < R1) (hR2 : 0 < R2) (hC1 : 0 < C1) (hC2 : 0 < C2)
    (ht : 0 < t) (hU : 0 < U) (eQs : Qs = U * (R2 * C2 - R1 * C1) / (R1 + R2))
    (eT : T = R1 * R2 * (C1 + C2) / (R1 + R2)) (eQt : Qt = Qs * (1 - exp ((-t) / T))) :
    deriv (fun t ↦ U * (R2 * C2 - R1 * C1) / (R1 + R2) * (1 - exp ((-t) / (R1 * R2 * (C1 + C2) / (R1 + R2))))) t = (C2 * U - Qt) / (R1 * (C1 + C2)) - (C1 * U + Qt) / (R2 * (C1 + C2)) := by
  subst eQt eT eQs
  have hder : HasDerivAt (fun t ↦ U * (R2 * C2 - R1 * C1) / (R1 + R2) * (1 - exp ((-t) / (R1 * R2 * (C1 + C2) / (R1 + R2))))) _ t :=
    (((hasDerivAt_id' _).fun_neg.div_const (R1 * R2 * (C1 + C2) / (R1 + R2))).exp.const_sub 1).const_mul (U * (R2 * C2 - R1 * C1) / (R1 + R2))
  rw [hder.deriv]
  field_simp
  ring

/-- With the voltage divided in proportion to the resistances, the energy stored in the two layers equals the energy of the series capacitance CH at voltage U plus the energy of the charge Qs on the capacitance C1 + C2. -/
theorem steady_energy_eq_series_energy_add_interfacial_energy (R1 R2 C1 C2 U CH Qs : ℝ) (hR1 : 0 < R1) (hR2 : 0 < R2) (hC1 : 0 < C1) (hC2 : 0 < C2)
    (hU : 0 < U) (eCH : CH = C1 * C2 / (C1 + C2))
    (eQs : Qs = U * (R2 * C2 - R1 * C1) / (R1 + R2)) :
    C1 * (U * R1 / (R1 + R2)) ^ 2 / 2 + C2 * (U * R2 / (R1 + R2)) ^ 2 / 2 = CH * U ^ 2 / 2 + Qs ^ 2 / (2 * (C1 + C2)) := by
  subst eQs eCH
  field_simp
  ring

end InterfacialChargeAndStoredEnergyIn
